import Mathlib

/-!
# Mean bond length shifts in a random zinc blende alloy from its strain energy

In a zinc blende alloy A₁₋ₓBₓC, each of Nn mixed sites holds B with probability x, independently, and otherwise A. The natural A–C and B–C bond lengths are da and db. Each bond has stretching energy (al/2)·(length − natural length)², all angles share one bending constant, the geometry is linearised, and the cell relaxes freely. The rigidity parameter ar is defined by the mean bond length da + ar·(db − da) around a single B atom in AC.

The theorems take as given the mean relaxed energy
W = 2·Nn·al·(1 − ar)·x·(1 − x)·(db − da)².
Because the relaxed energy is stationary in the displacements, minus the derivative of W with respect to a natural length, divided by al and the expected number of such bonds, is their mean length minus their natural length. The expected numbers are 4·Nn·(1 − x) for A–C and 4·Nn·x for B–C.
-/

open Real

namespace MeanBondLengthShiftsInA

/-- For positive parameters and x ≠ 1, minus the derivative of W with respect to da, divided by 4·Nn·(1 − x)·al, equals x·(1 − ar)·(db − da). This quotient represents the mean A–C bond length minus its natural length da. -/
theorem ac_bond_shift_from_energy_derivative (x al ar da db Nn : ℝ) (hx : 0 < x) (hal : 0 < al) (har : 0 < ar) (hda : 0 < da)
    (hdb : 0 < db) (hNn : 0 < Nn) (hne : 4 * Nn * (1 - x) * al ≠ 0) :
    (-deriv (fun da ↦ 2 * Nn * al * (1 - ar) * x * (1 - x) * (db - da) ^ 2) da) / (4 * Nn * (1 - x) * al) = x * (1 - ar) * (db - da) := by
  have hder : HasDerivAt (fun da ↦ 2 * Nn * al * (1 - ar) * x * (1 - x) * (db - da) ^ 2) _ da :=
    (((hasDerivAt_id' _).const_sub db).fun_pow 2).const_mul (2 * Nn * al * (1 - ar) * x * (1 - x))
  rw [hder.deriv]
  grind

/-- For positive parameters, minus the derivative of W with respect to db, divided by 4·Nn·x·al, equals −(1 − x)·(1 − ar)·(db − da). This quotient represents the mean B–C bond length minus its natural length db. -/
theorem bc_bond_shift_from_energy_derivative (x al ar da db Nn : ℝ) (hx : 0 < x) (hal : 0 < al) (har : 0 < ar) (hda : 0 < da)
    (hdb : 0 < db) (hNn : 0 < Nn) :
    (-deriv (fun db ↦ 2 * Nn * al * (1 - ar) * x * (1 - x) * (db - da) ^ 2) db) / (4 * Nn * x * al) = (-(1 - x)) * (1 - ar) * (db - da) := by
  have hder : HasDerivAt (fun db ↦ 2 * Nn * al * (1 - ar) * x * (1 - x) * (db - da) ^ 2) _ db :=
    (((hasDerivAt_id' _).sub_const da).fun_pow 2).const_mul (2 * Nn * al * (1 - ar) * x * (1 - x))
  rw [hder.deriv]
  field_simp
  ring

end MeanBondLengthShiftsInA
